import Mathlib

/-!
# Breit interaction in the 1s2p ³P term of Li⁺: algebra of the gauge, spin–other-orbit and spin–spin energies

The Breit interaction (Gaunt plus gauge part) is treated in first order, to leading order in α, in the 1s2p ³P term of Li⁺. The states are antisymmetrised products of a 1s orbital ∝ exp(−ur) and a 2p orbital ∝ (x+iy)exp(−vr). The positive exponents u and v are inverse lengths. Energies carry the factor κ = α²Eₕa₀³ (fine-structure constant α, Hartree energy Eₕ, Bohr radius a₀).

The gauge part shifts each level by −E_L, where E_L is the longitudinal part of the convective Gaunt energy. In the level J=2, the spin–other-orbit energy is A_dir+A_ex (direct plus exchange) and the spin–spin energy is D. These energies are integrals over the wavenumber q from 0 to ∞, written with Q=(u+v)²+q², Q_a=4u²+q², Q_b=4v²+q² and the normalisation factor N²=u³v⁵/π². The prefactors and the values of the integrals are taken as given; the theorems verify the remaining algebra.
-/

open Real

namespace BreitInteractionInTheSP

/-- The polynomial 20u² − 10uΔ + 3Δ² that occurs in the longitudinal energy E_L, with Δ = u − v, equals 13u² + 4uv + 3v². -/
theorem longitudinal_energy_polynomial_in_exponents (u v : ℝ) (hu : 0 < u) (hv : 0 < v) :
    20 * u ^ 2 - 10 * u * (u - v) + 3 * (u - v) ^ 2 = 13 * u ^ 2 + 4 * u * v + 3 * v ^ 2 := by
  ring

/-- The prefactor 2¹⁰u⁴v⁶/(3π) times the given value of ∫q² dq/(Q_a²Q_b³) simplifies to u³v³(u+4v)/(6(u+v)⁴). This is −A_dir/κ, the direct spin–other-orbit energy divided by −κ. -/
theorem direct_spin_other_orbit_closed_form (u v : ℝ) (hu : 0 < u) (hv : 0 < v) :
    2 ^ 10 * u ^ 4 * v ^ 6 / (3 * π) * π * (u + 4 * v) / (2 ^ 11 * u * v ^ 3 * (u + v) ^ 4) = u ^ 3 * v ^ 3 * (u + 4 * v) / (6 * (u + v) ^ 4) := by
  field_simp
  ring

/-- The prefactor 2⁹πN²u(u+v)/3 times the given value of ∫q² dq/Q⁵ simplifies to 10u⁴v⁵/(3(u+v)⁶). This is −A_ex/κ, the exchange spin–other-orbit energy divided by −κ. -/
theorem exchange_spin_other_orbit_closed_form (u v : ℝ) (hu : 0 < u) (hv : 0 < v) :
    2 ^ 9 * π * (u ^ 3 * v ^ 5 / π ^ 2) * u * (u + v) / 3 * 5 * π / (2 ^ 8 * (u + v) ^ 7) = 10 * u ^ 4 * v ^ 5 / (3 * (u + v) ^ 6) := by
  field_simp
  ring

/-- With the given values of ∫q⁴ dq/(Q_a²Q_b⁴) and ∫q⁴ dq/Q⁶ inserted, the direct and exchange contributions to the spin–spin coefficient D/κ add up to u³v³(u+4v)/(30(u+v)⁴). -/
theorem spin_spin_direct_plus_exchange_closed_form (u v : ℝ) (hu : 0 < u) (hv : 0 < v) :
    2 ^ 11 * u ^ 4 * v ^ 6 / (15 * π) * π * (u + 5 * v) / (2 ^ 12 * v ^ 3 * (u + v) ^ 5) + 2 ^ 10 * π * (u ^ 3 * v ^ 5 / π ^ 2) * (u + v) ^ 2 / 45 * 3 * π / (2 ^ 9 * (u + v) ^ 7) = u ^ 3 * v ^ 3 * (u + 4 * v) / (30 * (u + v) ^ 4) := by
  field_simp
  ring

/-- When the direct and exchange contributions to D/κ are written over the common denominator 30(u+v)⁵, a factor u+v cancels and leaves u³v³(u+4v)/(30(u+v)⁴). -/
theorem spin_spin_common_factor_cancels (u v : ℝ) (hu : 0 < u) (hv : 0 < v) :
    (u ^ 4 * v ^ 3 * (u + 5 * v) + 4 * u ^ 3 * v ^ 5) / (30 * (u + v) ^ 5) = u ^ 3 * v ^ 3 * (u + 4 * v) / (30 * (u + v) ^ 4) := by
  field_simp
  ring

end BreitInteractionInTheSP
